import Mathlib

/-!
# Energy of an uncorrelated electron pair in one polaron orbital

Two electrons in a polar crystal share one orbital without correlation, and the lattice is a classical field relaxed around them. The crystal is an isotropic linear continuum with high-frequency relative permittivity ei and static relative permittivity es; et is the ratio ei/es. Dd is the magnitude of the displacement field, P the ionic polarisation along it and K the dimensionless lattice stiffness; the lattice energy density, including the interaction with the electrons, is (K·P²/2 − P·Dd)/ε₀. ac is e²/(4πε₀), tk the kinetic energy of one electron in the orbital, and jj the mean inverse distance of two independent particles with the orbital's normalised density. For the same orbital, one is the energy of a single polaron and pair that of the two electrons. The couplings are ga = ac·(1 − et)/ei for the polaron and gb = ac·(1 − 2·et)/ei for the pair.
-/

open Real

namespace EnergyOfAnUncorrelatedElectronPair

/-- The derivative of K·P²/2 − P·Dd with respect to the ionic polarisation P is zero at P = Dd/K. -/
theorem lattice_energy_stationary_at_displacement_over_stiffness (Dd K : ℝ) (hDd : 0 < Dd) (hK : 0 < K) :
    deriv (fun P ↦ K * P ^ 2 / 2 - P * Dd) (Dd / K) = 0 := by
  have hder : HasDerivAt (fun P ↦ K * P ^ 2 / 2 - P * Dd) _ (Dd / K) :=
    ((((hasDerivAt_id' _).fun_pow 2).const_mul K).div_const 2).fun_sub ((hasDerivAt_id' _).mul_const Dd)
  rw [hder.deriv]
  grind

/-- At the ionic polarisation Dd/K, the lattice energy density times ε₀ is −Dd²/(2·K). -/
theorem lattice_energy_at_stationary_polarisation (Dd K : ℝ) (hDd : 0 < Dd) (hK : 0 < K) :
    K * (Dd / K) ^ 2 / 2 - Dd / K * Dd = (-Dd ^ 2) / (2 * K) := by
  field_simp
  ring

/-- The difference between the polarisation factors with relaxed ions, 1 − 1/es, and with fixed ions, 1 − 1/ei, equals (1 − ei/es)/ei. -/
theorem ionic_polarisation_factor_from_permittivities (ei es : ℝ) (hei : 0 < ei) (hes : 0 < es) :
    1 - 1 / es - (1 - 1 / ei) = (1 - ei / es) / ei := by
  field_simp
  ring

/-- The kinetic energy, lattice energy and repulsion of the pair add up to twice an energy of the one-polaron form, with the coupling ac·(1 − 2·et)/ei. -/
theorem pair_energy_as_twice_polaron_form_with_reduced_coupling (et ei ac tk jj pair : ℝ) (het : 0 < et) (hei : 0 < ei) (hac : 0 < ac) (htk : 0 < tk)
    (hjj : 0 < jj)
    (epair : pair = 2 * tk - 1 / 2 * ac * (1 - et) / ei * 4 * jj + ac * jj / ei) :
    pair = 2 * (tk - ac * (1 - 2 * et) / ei * jj / 2) := by
  subst epair
  ring

/-- For the same orbital, the pair energy minus twice the single-polaron energy is ac·et·jj/ei. -/
theorem pair_energy_minus_two_polaron_energies_same_orbital (et ei ac tk jj one pair : ℝ) (het : 0 < et) (hei : 0 < ei) (hac : 0 < ac) (htk : 0 < tk)
    (hjj : 0 < jj) (eone : one = tk - ac * (1 - et) / ei * jj / 2)
    (epair : pair = 2 * tk - 1 / 2 * ac * (1 - et) / ei * 4 * jj + ac * jj / ei) :
    pair - 2 * one = ac * et * jj / ei := by
  subst epair eone
  ring

/-- When the kinetic energy is scaled by (gb/ga)² and the mean inverse distance by gb/ga, the energy per electron with coupling gb equals (gb/ga)² times the unscaled polaron energy with coupling ga. -/
theorem scaled_pair_energy_proportional_to_polaron_energy (tk jj ga gb : ℝ) (htk : 0 < tk) (hjj : 0 < jj) (hga : 0 < ga) (hgb : 0 < gb) :
    (gb / ga) ^ 2 * tk - gb / ga * gb * jj / 2 = (gb / ga) ^ 2 * (tk - ga * jj / 2) := by
  field_simp

/-- One minus the square of the coupling ratio (1 − 2·et)/(1 − et) equals et·(2 − 3·et)/(1 − et)². -/
theorem one_minus_squared_coupling_ratio (et : ℝ) (het : 0 < et) (hne : 1 - et ≠ 0) (hne1 : (1 - et) ^ 2 ≠ 0) :
    1 - ((1 - 2 * et) / (1 - et)) ^ 2 = et * (2 - 3 * et) / (1 - et) ^ 2 := by
  field_simp
  ring

end EnergyOfAnUncorrelatedElectronPair
